import Mathlib

/-!
# Phosphorus uptake in silicon in equilibrium with P₂ vapour

Phosphorus dissolves in silicon from ideal P₂ vapour as an ion plus an electron. The premises are a dilute solution, full ionisation, non-degenerate carriers, local neutrality and no background doping. The phosphorus concentration C and electron density n obey Cn = Ka and n − nᵢ²/n = C. Here nᵢ is the intrinsic carrier density, a = √(P/1 Pa) the activity at P₂ pressure P, and K = Hnᵢ, with H the Henry constant at n = nᵢ.

In the theorems, Hh is H, aa is a, nn is nᵢ, Csym is C and nsym is n. Both u and Xs stand for x = Ha/nᵢ = Ka/nᵢ². The temperature is t. At fixed pressure we assume Ka = g·exp(−e1/t) and nᵢ = m·exp(−e2/t), with constant positive prefactors g and m; e1 and e2 are constant positive energies divided by Boltzmann's constant.
-/

open Real

namespace PhosphorusUptakeInSiliconInEquilibrium

/-- The concentration C = Ha/√(1 + Ha/nᵢ) and the electron density n = Hanᵢ/C given by the vapour equilibrium satisfy the neutrality condition n − nᵢ²/n = C. -/
theorem phosphorus_concentration_satisfies_neutrality (Hh aa nn Csym nsym : ℝ) (hHh : 0 < Hh) (haa : 0 < aa) (hnn : 0 < nn)
    (eCsym : Csym = Hh * aa / √(1 + Hh * aa / nn)) (ensym : nsym = Hh * aa * nn / Csym) :
    nsym - nn ^ 2 / nsym = Csym := by
  subst ensym eCsym
  grind

/-- For x > 0, the scaled concentration C/nᵢ = x/√(1 + x) has the local exponent x·d ln(C/nᵢ)/dx = 1/2 + 1/(2(1 + x)) in the scaled activity x. -/
theorem local_exponent_of_concentration_in_activity (u : ℝ) (hu : 0 < u) :
    u * deriv (fun u ↦ log (u / √(1 + u))) u = 1 / 2 + 1 / (2 * (1 + u)) := by
  have hder : HasDerivAt (fun u ↦ log (u / √(1 + u))) _ u :=
    ((hasDerivAt_id' _).fun_div (((hasDerivAt_id' _).const_add 1).sqrt (by positivity)) (by positivity)).log (by positivity)
  rw [hder.deriv]
  field_simp
  rw [Real.sq_sqrt (by positivity)]
  ring

/-- At fixed P₂ pressure, with Ka = g·exp(−e1/t) and nᵢ = m·exp(−e2/t), the concentration C = Ka/√(nᵢ² + Ka) obeys d ln C/dt = (e1·(1 + x/2) − e2)/((1 + x)·t²), where x = Ka/nᵢ². -/
theorem temperature_derivative_of_log_concentration (t e1 e2 g m Xs : ℝ) (ht : 0 < t) (he1 : 0 < e1) (he2 : 0 < e2) (hg : 0 < g) (hm : 0 < m)
    (eXs : Xs = g * exp ((-e1) / t) / (m * exp ((-e2) / t)) ^ 2) :
    deriv (fun t ↦ log (g * exp ((-e1) / t) / √((m * exp ((-e2) / t)) ^ 2 + g * exp ((-e1) / t)))) t = (e1 * (1 + Xs / 2) - e2) / ((1 + Xs) * t ^ 2) := by
  subst eXs
  have hder : HasDerivAt (fun t ↦ log (g * exp ((-e1) / t) / √((m * exp ((-e2) / t)) ^ 2 + g * exp ((-e1) / t)))) _ t :=
    ((((hasDerivAt_const _ (-e1)).fun_div (hasDerivAt_id' _) (by positivity)).exp.const_mul g).fun_div ((((((hasDerivAt_const _ (-e2)).fun_div (hasDerivAt_id' _) (by positivity)).exp.const_mul m).fun_pow 2).fun_add (((hasDerivAt_const _ (-e1)).fun_div (hasDerivAt_id' _) (by positivity)).exp.const_mul g)).sqrt (by positivity)) (by positivity)).log (by positivity)
  rw [hder.deriv]
  field_simp
  rw [Real.sq_sqrt (by positivity)]
  ring

end PhosphorusUptakeInSiliconInEquilibrium
